import Mathlib

/-!
# Crossovers of the g value of octahedral Co²⁺ in tetragonal and magnetic fields

The ⁴T₁ ground triplet of octahedral Co²⁺ (spin S = 3/2, fictitious angular momentum l = 1, nuclei fixed, other levels neglected) has the Hamiltonian Λ l·S + δ l_z² + μ_B B (gS S_z − gm l_z). Here Λ > 0 is the effective spin–orbit constant, δ the tetragonal splitting and B the field along z.

The symbol gS is the electron spin g factor; gm = αk, where L = −αl and k is the orbital reduction factor. Both are positive. The ground doublet's cubic, low-field g value is g0S = (5/3)gS + (2/3)gm. Put d = δ/Λ and b = (gS + gm)μ_B B/Λ.

For B → 0, g∥ is the doublet's g value along z. For δ = 0, g(B)μ_B B separates the lowest levels with l_z + S_z = ±1/2. The asymptotic laws and limits of g∥ and g(B) are taken as given.
-/

open Real

namespace CrossoversOfTheGValueOf

/-- At d = −9/2, the small-splitting linear law for g∥, g0S − (8/27)(gS + gm)d, equals 3gS + 2gm, the limit of g∥ for large negative d. -/
theorem linear_g_parallel_law_meets_negative_splitting_limit (gS gm g0S : ℝ) (hgS : 0 < gS) (hgm : 0 < gm) (eg0S : g0S = 5 / 3 * gS + 2 / 3 * gm) :
    g0S - 8 / 27 * (gS + gm) * ((-9) / 2) = 3 * gS + 2 * gm := by
  subst eg0S
  ring

/-- At d = 9/4, the small-splitting linear law for g∥, g0S − (8/27)(gS + gm)d, equals the spin value gS, the limit of g∥ for large positive d. -/
theorem linear_g_parallel_law_meets_positive_splitting_limit (gS gm g0S : ℝ) (hgS : 0 < gS) (hgm : 0 < gm) (eg0S : g0S = 5 / 3 * gS + 2 / 3 * gm) :
    g0S - 8 / 27 * (gS + gm) * (9 / 4) = gS := by
  subst eg0S
  ring

/-- At b = 3/2, the high-field law for g(B), gS + (gS + gm)/b, equals the low-field value g0S. -/
theorem high_field_g_law_meets_low_field_value (gS gm g0S : ℝ) (hgS : 0 < gS) (hgm : 0 < gm) (eg0S : g0S = 5 / 3 * gS + 2 / 3 * gm) :
    gS + (gS + gm) / (3 / 2) = g0S := by
  subst eg0S
  ring

end CrossoversOfTheGValueOf
